import Mathlib

/-!
# Conducting radius of a diffusing oxygen-vacancy filament

A straight cylindrical filament of oxygen vacancies crosses an oxide film of unlimited lateral extent. The vacancies diffuse outwards by Fick's law with the constant, isotropic diffusion coefficient D. Their number is conserved, none enter the electrodes, the temperature is uniform and constant, and no voltage is applied.

At distance r from the axis and time t, the vacancy concentration is n0·a²/(a² + 4Dt)·exp(−r²/(a² + 4Dt)). Here n0 is the initial concentration on the axis, and a is the distance from the axis at which the initial concentration is n0/e. The oxide conducts where the concentration exceeds a fixed threshold, and q is n0 divided by this threshold. Until the conducting region disappears, its squared radius is (a² + 4Dt)·log(q·a²/(a² + 4Dt)), with log the natural logarithm.
-/

open Real

namespace ConductingRadiusOfADiffusingOxygen

/-- At time zero, the formula for the spreading vacancy profile gives the initial Gaussian n0·exp(−r²/a²). -/
theorem spreading_profile_at_time_zero (r D a n0 : ℝ) (hr : 0 < r) (hD : 0 < D) (ha : 0 < a) (hn0 : 0 < n0)
    (hne : a ^ 2 + 4 * D * 0 ≠ 0) :
    n0 * a ^ 2 / (a ^ 2 + 4 * D * 0) * exp ((-r ^ 2) / (a ^ 2 + 4 * D * 0)) = n0 * exp ((-r ^ 2) / a ^ 2) := by
  field_simp
  ring

/-- The time derivative of the expression for the squared conducting radius is 4D·(log(q·a²/(a² + 4Dt)) − 1). -/
theorem deriv_sq_conducting_radius (t D a q : ℝ) (ht : 0 < t) (hD : 0 < D) (ha : 0 < a) (hq : 0 < q) :
    deriv (fun t ↦ (a ^ 2 + 4 * D * t) * log (q * a ^ 2 / (a ^ 2 + 4 * D * t))) t = 4 * D * (log (q * a ^ 2 / (a ^ 2 + 4 * D * t)) - 1) := by
  have hder : HasDerivAt (fun t ↦ (a ^ 2 + 4 * D * t) * log (q * a ^ 2 / (a ^ 2 + 4 * D * t))) _ t :=
    (((hasDerivAt_id' _).const_mul (4 * D)).const_add (a ^ 2)).fun_mul (((hasDerivAt_const _ (q * a ^ 2)).fun_div (((hasDerivAt_id' _).const_mul (4 * D)).const_add (a ^ 2)) (by positivity)).log (by positivity))
  rw [hder.deriv]
  field_simp
  ring

end ConductingRadiusOfADiffusingOxygen
